import Mathlib

/-!
# Blatt–Thompson superconducting films: the first plateau and the bulk density-of-states correction

Electrons (mass m, bulk Fermi wavenumber k_F, Fermi energy E_F) fill a hard-walled film of thickness d at fixed volume density. A contact attraction V pairs them within W of the chemical potential μ. Here z = W/E_F is the reduced window, L = mk_FV/(2π²ħ²) the bulk coupling, and x = k_Fd/π the reduced thickness.

With one subband occupied, the subband bottoms satisfy (μ−E₁)/E_F = 2x/3 and (E₂−E₁)/E_F = 3/x². The first plateau, where the Blatt–Thompson coupling is 3L/(2x), requires both bottoms outside the window. For E₂, the margin (E₂−μ−W)/E_F = 3/x²−z−2x/3 must be positive.

In the bulk, t is energy above μ in units of E_F, and √(1+t) is the relative density of states. Its variation up to t contributes h(t) = √(1+t)−1−ln[(1+√(1+t))/2] to the logarithm of the weak-coupling transition temperature.
-/

open Real

namespace BlattThompsonSuperconductingFilmsTheFirst

/-- For z > 0, at the thickness x = 3z/2 where the lowest subband bottom reaches the edge of the window, the margin 3/x² − z − 2x/3 equals 2(2/3 − z³)/z². -/
theorem second_subband_margin_when_lowest_bottom_enters_window (z : ℝ) (hz : 0 < z) :
    3 / (3 * z / 2) ^ 2 - z - 2 * (3 * z / 2) / 3 = 2 * (2 / 3 - z ^ 3) / z ^ 2 := by
  field_simp
  ring

/-- For positive z and L, at the thickness x = 3L/2 where the one-subband coupling 3L/(2x) equals 1, the margin 3/x² − z − 2x/3 equals 4/(3L²) − L − z. -/
theorem second_subband_margin_at_unit_coupling (z L : ℝ) (hz : 0 < z) (hL : 0 < L) :
    3 / (3 * L / 2) ^ 2 - z - 2 * (3 * L / 2) / 3 = 4 / (3 * L ^ 2) - L - z := by
  ring

/-- For t > 0, the derivative of the density-of-states correction h(t) with respect to t is (√(1+t) − 1)/(2t). -/
theorem derivative_of_bulk_density_of_states_correction (t : ℝ) (ht : 0 < t) :
    deriv (fun t ↦ √(1 + t) - 1 - log ((1 + √(1 + t)) / 2)) t = (√(1 + t) - 1) / (2 * t) := by
  have hder : HasDerivAt (fun t ↦ √(1 + t) - 1 - log ((1 + √(1 + t)) / 2)) _ t :=
    ((((hasDerivAt_id' _).const_add 1).sqrt (by positivity)).sub_const 1).fun_sub ((((((hasDerivAt_id' _).const_add 1).sqrt (by positivity)).const_add 1).div_const 2).log (by positivity))
  rw [hder.deriv]
  grind

end BlattThompsonSuperconductingFilmsTheFirst
